import Mathlib

/-!
# Lagged iteration for the electron temperature in velocity saturation

Electrons drift in a uniform semiconductor in a steady state at field E. The field heats them to the temperature Tₙ, and each electron loses energy to the lattice, at temperature T_L, at a mean rate proportional to Tₙ − T_L. The mobility is μ₀/(1 + a(Tₙ − T_L)), where μ₀ is its value at Tₙ = T_L and a > 0 is set so that the drift velocity tends to v_s at high field.

The reduced field is u = μ₀E/v_s, and the reduced temperature rise is a(Tₙ − T_L). An iteration with the mobility held at its previous value replaces a reduced rise x by u²/(1 + x). Its steady value is (√(1 + 4u²) − 1)/2, where the drift velocity is v_s · 2u/(1 + √(1 + 4u²)).

In the first theorem, y is the steady value, so u² = y(1 + y), and z is the current value. In the second, y is the variable of the update.
-/

open Real

namespace LaggedIterationForTheElectronTemperature

/-- Two steps of the iteration multiply the deviation z − y from the steady reduced temperature rise by y²/(1 + z + y + y²). -/
theorem temperature_error_after_two_lagged_steps (y z : ℝ) (hy : 0 < y) (hz : 0 < z) :
    y * (1 + y) / (1 + y * (1 + y) / (1 + z)) - y = y ^ 2 * (z - y) / (1 + z + y + y ^ 2) := by
  field_simp
  ring

/-- At the steady reduced temperature rise, the derivative of the updated rise with respect to the previous one is minus the square of the ratio of drift velocity to saturation velocity. -/
theorem lagged_step_derivative_eq_neg_velocity_ratio_sq (u : ℝ) (hu : 0 < u) (hne : 1 + (√(1 + 4 * u ^ 2) - 1) / 2 ≠ 0) :
    deriv (fun y ↦ u ^ 2 / (1 + y)) ((√(1 + 4 * u ^ 2) - 1) / 2) = -(2 * u / (1 + √(1 + 4 * u ^ 2))) ^ 2 := by
  have hder : HasDerivAt (fun y ↦ u ^ 2 / (1 + y)) _ ((√(1 + 4 * u ^ 2) - 1) / 2) :=
    (hasDerivAt_const _ (u ^ 2)).fun_div ((hasDerivAt_id' _).const_add 1) (by positivity)
  rw [hder.deriv]
  grind

end LaggedIterationForTheElectronTemperature
